import Mathlib

/-!
# Trap-assisted recombination: carrier lifetime as a function of injection

Electrons and holes recombine in a semiconductor through traps of density NT, whose two charge states, filled and empty, differ by one electron. Injection adds the same density d to the equilibrium electron and hole densities n0 and p0, giving nn and pp. The trap occupation is steady. The filled fraction of traps is f0 at equilibrium and ft under injection; w is the equilibrium ratio of filled to empty traps. Capture coefficients are cn for electrons and cp for holes. Detailed balance gives the emission rates cn·n1 of electrons per filled trap and cp·p1 of holes per empty trap. The capture lifetimes are tn = 1/(cn·NT) and tp = 1/(cp·NT). The carrier lifetime tau, d over the net recombination rate, has the form den/(n0+p0+d); tauL is its value at d = 0. The constant kk is tn·(n0−p1) + tp·(p0−n1).
-/

open Real

namespace TrapAssistedRecombinationCarrierLifetimeAs

/-- With the filled fraction ft given by the stated formula, the net capture rates of electrons and holes per trap are equal. -/
theorem steady_state_occupation_balances_electron_and_hole_capture (cn cp n0 p0 w d n1 nn p1 pp ft : ℝ) (hcn : 0 < cn) (hcp : 0 < cp) (hn0 : 0 < n0)
    (hp0 : 0 < p0) (hw : 0 < w) (hd : 0 < d) (en1 : n1 = n0 / w) (enn : nn = n0 + d)
    (ep1 : p1 = p0 * w) (epp : pp = p0 + d)
    (eft : ft = (cn * nn + cp * p1) / (cn * (nn + n1) + cp * (pp + p1))) :
    cn * (nn * (1 - ft) - n1 * ft) = cp * (pp * ft - p1 * (1 - ft)) := by
  subst eft epp ep1 enn en1
  field_simp
  ring

/-- At zero excess density, the formula for the steady-state filled fraction gives the equilibrium filled fraction f0. -/
theorem occupation_at_zero_injection_eq_equilibrium (cn cp n0 p0 w f0 : ℝ) (hcn : 0 < cn) (hcp : 0 < cp) (hn0 : 0 < n0) (hp0 : 0 < p0)
    (hw : 0 < w) (hne : cn * (n0 + 0 + n0 / w) + cp * (p0 + 0 + p0 * w) ≠ 0)
    (ef0 : f0 = w / (1 + w)) :
    (cn * (n0 + 0) + cp * (p0 * w)) / (cn * (n0 + 0 + n0 / w) + cp * (p0 + 0 + p0 * w)) = f0 := by
  subst ef0
  field_simp
  ring

/-- The carrier lifetime equals the sum of the two capture lifetimes minus kk divided by n0 + p0 + d. -/
theorem lifetime_eq_sum_of_capture_lifetimes_sub_correction (cn cp NT n0 p0 w d n1 p1 tn tp kk den tau : ℝ) (hcn : 0 < cn) (hcp : 0 < cp)
    (hNT : 0 < NT) (hn0 : 0 < n0) (hp0 : 0 < p0) (hw : 0 < w) (hd : 0 < d)
    (en1 : n1 = n0 / w) (ep1 : p1 = p0 * w) (etn : tn = 1 / (cn * NT))
    (etp : tp = 1 / (cp * NT)) (ekk : kk = tn * (n0 - p1) + tp * (p0 - n1))
    (eden : den = tp * (n0 + n1 + d) + tn * (p0 + p1 + d)) (etau : tau = den / (n0 + p0 + d)) :
    tau = tn + tp - kk / (n0 + p0 + d) := by
  subst etau eden ekk etp etn ep1 en1
  field_simp
  ring

/-- The derivative of the carrier lifetime with respect to the excess density d is kk divided by the square of n0 + p0 + d. -/
theorem deriv_lifetime_wrt_excess_density (cn cp NT n0 p0 w d n1 p1 tn tp kk : ℝ) (hcn : 0 < cn) (hcp : 0 < cp) (hNT : 0 < NT)
    (hn0 : 0 < n0) (hp0 : 0 < p0) (hw : 0 < w) (hd : 0 < d) (en1 : n1 = n0 / w)
    (ep1 : p1 = p0 * w) (etn : tn = 1 / (cn * NT)) (etp : tp = 1 / (cp * NT))
    (ekk : kk = tn * (n0 - p1) + tp * (p0 - n1)) :
    deriv (fun d ↦ (1 / (cp * NT) * (n0 + n0 / w + d) + 1 / (cn * NT) * (p0 + p0 * w + d)) / (n0 + p0 + d)) d = kk / (n0 + p0 + d) ^ 2 := by
  subst ekk etp etn ep1 en1
  have hder : HasDerivAt (fun d ↦ (1 / (cp * NT) * (n0 + n0 / w + d) + 1 / (cn * NT) * (p0 + p0 * w + d)) / (n0 + p0 + d)) _ d :=
    ((((hasDerivAt_id' _).const_add (n0 + n0 / w)).const_mul (1 / (cp * NT))).fun_add (((hasDerivAt_id' _).const_add (p0 + p0 * w)).const_mul (1 / (cn * NT)))).fun_div ((hasDerivAt_id' _).const_add (n0 + p0)) (by positivity)
  rw [hder.deriv]
  ring

/-- The carrier lifetime is the weighted mean of its zero-injection value tauL, with weight n0 + p0, and the sum of the capture lifetimes, with weight d. -/
theorem lifetime_eq_weighted_mean (cn cp NT n0 p0 w d n1 p1 tn tp den tau tauL : ℝ) (hcn : 0 < cn) (hcp : 0 < cp)
    (hNT : 0 < NT) (hn0 : 0 < n0) (hp0 : 0 < p0) (hw : 0 < w) (hd : 0 < d)
    (hne : n0 + p0 + 0 ≠ 0) (en1 : n1 = n0 / w) (ep1 : p1 = p0 * w)
    (etn : tn = 1 / (cn * NT)) (etp : tp = 1 / (cp * NT))
    (eden : den = tp * (n0 + n1 + d) + tn * (p0 + p1 + d)) (etau : tau = den / (n0 + p0 + d))
    (etauL : tauL = (1 / (cp * NT) * (n0 + n0 / w + 0) + 1 / (cn * NT) * (p0 + p0 * w + 0)) / (n0 + p0 + 0)) :
    tau = ((n0 + p0) * tauL + d * (tn + tp)) / (n0 + p0 + d) := by
  subst etauL etau eden etp etn ep1 en1
  field_simp
  ring

/-- When the excess density equals n0 + p0, the carrier lifetime is halfway between tauL and the sum of the capture lifetimes. -/
theorem lifetime_halfway_at_excess_eq_equilibrium_carrier_sum (cn cp NT n0 p0 w tauL tn tp : ℝ) (hcn : 0 < cn) (hcp : 0 < cp) (hNT : 0 < NT)
    (hn0 : 0 < n0) (hp0 : 0 < p0) (hw : 0 < w) (hne : n0 + p0 + 0 ≠ 0)
    (etauL : tauL = (1 / (cp * NT) * (n0 + n0 / w + 0) + 1 / (cn * NT) * (p0 + p0 * w + 0)) / (n0 + p0 + 0))
    (etn : tn = 1 / (cn * NT)) (etp : tp = 1 / (cp * NT)) :
    (1 / (cp * NT) * (n0 + n0 / w + (n0 + p0)) + 1 / (cn * NT) * (p0 + p0 * w + (n0 + p0))) / (n0 + p0 + (n0 + p0)) = (tauL + tn + tp) / 2 := by
  subst etp etn etauL
  field_simp
  ring

/-- The constant kk, which appears in the slope of the lifetime, factorises into (n0 − p1) times (tn·p1 − tp·p0), divided by p1. -/
theorem lifetime_slope_constant_factorization (cn cp NT n0 p0 w n1 p1 tn tp kk : ℝ) (hcn : 0 < cn) (hcp : 0 < cp) (hNT : 0 < NT)
    (hn0 : 0 < n0) (hp0 : 0 < p0) (hw : 0 < w) (en1 : n1 = n0 / w) (ep1 : p1 = p0 * w)
    (etn : tn = 1 / (cn * NT)) (etp : tp = 1 / (cp * NT))
    (ekk : kk = tn * (n0 - p1) + tp * (p0 - n1)) :
    kk = (n0 - p1) * (tn * p1 - tp * p0) / p1 := by
  subst ekk etp etn ep1 en1
  field_simp
  ring

end TrapAssistedRecombinationCarrierLifetimeAs
